import Mathlib

/-!
# Coupling modulation of a ring resonator: rate equation and small-signal response

A ring resonator, fed on resonance by a constant unit field, couples losslessly to a bus waveguide. For short round trips and coupling k, the stored amplitude a (energy a²) has time derivative fr = k−(p+k²/2)a; the output field is br = 1−ka. The intrinsic and bias external amplitude decay rates are p and q; g = p+q. At bias, k0 = √(2q) is the coupling, abar the steady amplitude, t0 the field transmission. Under modulation, k = k0(1+m) and a = abar(1+y); ydot is dy/dt, x the linearised y. After a step to constant m, gm is the total decay rate and ynl is y at time t. Hs and Gs are first-order transfer functions from m to output field and power, at Laplace variable s; H0 is the static Hs, Rs = Hs/H0. All independent variables are taken real and positive.
-/

open Real

namespace CouplingModulationOfARingResonator

/-- The rate of change 2a·fr of the stored energy equals the input power 1, less the output power br² and the intrinsic loss 2pa². -/
theorem stored_energy_balance (p k a br fr : ℝ) (hp : 0 < p) (hk : 0 < k) (ha : 0 < a) (ebr : br = 1 - k * a)
    (efr : fr = k - (p + k ^ 2 / 2) * a) :
    2 * a * fr = 1 - br ^ 2 - 2 * p * a ^ 2 := by
  subst efr ebr
  ring

/-- With the steady amplitude abar = k0/g, the output field 1 − k0·abar equals t0 = (p − q)/g. -/
theorem bias_field_transmission (p q g k0 abar t0 : ℝ) (hp : 0 < p) (hq : 0 < q) (eg : g = p + q) (ek0 : k0 = √(2 * q))
    (eabar : abar = k0 / g) (et0 : t0 = (p - q) / g) :
    1 - k0 * abar = t0 := by
  subst et0 eabar ek0 eg
  field_simp
  rw [Real.sq_sqrt (by positivity)]
  ring

/-- Inserting k = k0(1 + m) and a = abar(1 + y) into the right side of the rate equation and dividing by abar gives −[p + q(1 + m)²]y + (p − q)m − qm², with no expansion in m. -/
theorem rate_equation_for_relative_amplitude_change (p q m y g k0 abar ydot : ℝ) (hp : 0 < p) (hq : 0 < q) (hm : 0 < m) (hy : 0 < y)
    (eg : g = p + q) (ek0 : k0 = √(2 * q)) (eabar : abar = k0 / g)
    (eydot : ydot = (-(p + q * (1 + m) ^ 2)) * y + (p - q) * m - q * m ^ 2) :
    (k0 * (1 + m) - (p + (k0 * (1 + m)) ^ 2 / 2) * (abar * (1 + y))) / abar = ydot := by
  subst eydot eabar ek0 eg
  field_simp
  rw [Real.sq_sqrt (by positivity)]
  ring

/-- Under modulation, the output field differs from its bias value t0 by −(2q/g)(m + y + my). -/
theorem output_field_change_under_modulation (p q m y g k0 abar t0 : ℝ) (hp : 0 < p) (hq : 0 < q) (hm : 0 < m) (hy : 0 < y)
    (eg : g = p + q) (ek0 : k0 = √(2 * q)) (eabar : abar = k0 / g) (et0 : t0 = (p - q) / g) :
    1 - k0 * (1 + m) * (abar * (1 + y)) - t0 = (-2) * q / g * (m + y + m * y) := by
  subst et0 eabar ek0 eg
  field_simp
  rw [Real.sq_sqrt (by positivity)]
  ring

/-- The derivative of the bias transmission (p − q)/(p + q) with respect to the external rate q, multiplied by 2q, equals the static response H0 = −4pq/g². -/
theorem static_response_from_transmission_slope (p q g H0 : ℝ) (hp : 0 < p) (hq : 0 < q) (eg : g = p + q)
    (eH0 : H0 = (-4) * p * q / g ^ 2) :
    2 * q * deriv (fun q ↦ (p - q) / (p + q)) q = H0 := by
  subst eH0 eg
  have hder : HasDerivAt (fun q ↦ (p - q) / (p + q)) _ q :=
    ((hasDerivAt_id' _).const_sub p).fun_div ((hasDerivAt_id' _).const_add p) (by positivity)
  rw [hder.deriv]
  ring

/-- The transfer function Hs = −(2q/g)(s + 2p)/(s + g), divided by its value at s = 0, equals Rs = g(s + 2p)/(2p(s + g)). -/
theorem normalised_field_response (p q s g Hs Rs : ℝ) (hp : 0 < p) (hq : 0 < q) (hs : 0 < s)
    (hne : (-2) * q / (p + q) * (0 + 2 * p) / (0 + (p + q)) ≠ 0) (hne1 : 0 + (p + q) ≠ 0)
    (eg : g = p + q) (eHs : Hs = (-2) * q / g * (s + 2 * p) / (s + g))
    (eRs : Rs = g * (s + 2 * p) / (2 * p * (s + g))) :
    Hs / ((-2) * q / (p + q) * (0 + 2 * p) / (0 + (p + q))) = Rs := by
  subst eRs eHs eg
  field_simp
  ring

/-- For the undercoupled ring with q = (√2 − 1)p, the high-frequency plateau value g/(2p) of the normalised response equals 1/√2. -/
theorem plateau_at_half_power_coupling (p : ℝ) (hp : 0 < p) :
    (p + (√2 - 1) * p) / (2 * p) = 1 / √2 := by
  grind

/-- At critical coupling, q = p, the normalised field response equals 1 for every real s > 0. -/
theorem normalised_response_is_one_at_critical_coupling (p s : ℝ) (hp : 0 < p) (hs : 0 < s) :
    (p + p) * (s + 2 * p) / (2 * p * (s + (p + p))) = 1 := by
  field_simp
  ring

/-- At critical coupling, q = p, the transfer function from the modulation to the output field equals −1 for every real s > 0. -/
theorem field_response_is_minus_one_at_critical_coupling (p s : ℝ) (hp : 0 < p) (hs : 0 < s) :
    (-2) * p / (p + p) * (s + 2 * p) / (s + (p + p)) = -1 := by
  field_simp
  ring

/-- For constant m > 0 and gm = p + q(1 + m)², the function ynl = [(p − q)m − qm²](1 − exp(−gm·t))/gm satisfies dy/dt = −gm·y + (p − q)m − qm² at every t > 0. -/
theorem step_response_solves_unlinearised_rate_equation (p q t m gm ynl : ℝ) (hp : 0 < p) (hq : 0 < q) (ht : 0 < t) (hm : 0 < m)
    (egm : gm = p + q * (1 + m) ^ 2)
    (eynl : ynl = ((p - q) * m - q * m ^ 2) / gm * (1 - exp ((-gm) * t))) :
    deriv (fun t ↦ ((p - q) * m - q * m ^ 2) / (p + q * (1 + m) ^ 2) * (1 - exp ((-(p + q * (1 + m) ^ 2)) * t))) t = (-(p + q * (1 + m) ^ 2)) * ynl + (p - q) * m - q * m ^ 2 := by
  subst eynl egm
  have hder : HasDerivAt (fun t ↦ ((p - q) * m - q * m ^ 2) / (p + q * (1 + m) ^ 2) * (1 - exp ((-(p + q * (1 + m) ^ 2)) * t))) _ t :=
    (((hasDerivAt_id' _).const_mul (-(p + q * (1 + m) ^ 2))).exp.const_sub 1).const_mul (((p - q) * m - q * m ^ 2) / (p + q * (1 + m) ^ 2))
  rw [hder.deriv]
  field_simp
  ring

/-- Twice the bias transmission t0 times the field transfer function Hs equals the power transfer function Gs = [4q(q − p)/g²](s + 2p)/(s + g). -/
theorem power_response_from_field_response (p q s g Gs Hs t0 : ℝ) (hp : 0 < p) (hq : 0 < q) (hs : 0 < s) (eg : g = p + q)
    (eGs : Gs = 4 * q * (q - p) / g ^ 2 * (s + 2 * p) / (s + g))
    (eHs : Hs = (-2) * q / g * (s + 2 * p) / (s + g)) (et0 : t0 = (p - q) / g) :
    2 * t0 * Hs = Gs := by
  subst et0 eHs eGs eg
  field_simp
  ring

/-- The full rate ydot minus the linearised rate −gx + (p − q)m equals −g(y − x) − q[m² + (2m + m²)y], where y − x is the error of the linearisation. -/
theorem rate_equation_for_linearisation_remainder (p q m y x g ydot : ℝ) (hp : 0 < p) (hq : 0 < q) (hm : 0 < m) (hy : 0 < y) (hx : 0 < x)
    (eg : g = p + q) (eydot : ydot = (-(p + q * (1 + m) ^ 2)) * y + (p - q) * m - q * m ^ 2) :
    ydot - ((-g) * x + (p - q) * m) = (-g) * (y - x) - q * (m ^ 2 + (2 * m + m ^ 2) * y) := by
  subst eydot eg
  ring

end CouplingModulationOfARingResonator
